import Mathlib

/-!
# Emergence angles of grating orders in a grazing-angle scan

A plane wave of wavelength λ strikes a line grating of pitch p at grazing angle th and azimuth ph, measured from the lines (both in radians). For diffraction order m put u = mλ/p. Periodicity and the vacuum wave equation give the premise: the order's squared normal wave number, in units of (2π/λ)², is

f = sin²(th) − 2u·cos(th)·sin(ph) − u².

The order propagates for f > 0, is evanescent for f < 0, and emerges at f = 0. The symbols cplus and cminus are the roots ∓u·sin(ph) + √(1 − u²cos²(ph)) of f = 0 in cos(th) for orders m and −m respectively; they are the cosines of the emergence angles where both thresholds exist. In the last theorem u = λ/p, fsym is f for order 1, and n is another order's index. The variables th, ph, u and n are taken positive.
-/

open Real

namespace EmergenceAnglesOfGratingOrdersIn

/-- At zero grazing angle, the squared normal wave number f of an order equals −u(u + 2 sin(ph)). -/
theorem normal_wave_number_sq_at_zero_grazing_angle (ph u : ℝ) (hph : 0 < ph) (hu : 0 < u) :
    (sin 0) ^ 2 - 2 * u * cos 0 * sin ph - u ^ 2 = (-u) * (u + 2 * sin ph) := by
  simp
  ring

/-- At fixed azimuth, the derivative of the squared normal wave number f with respect to the grazing angle th is 2 sin(th)·(cos(th) + u sin(ph)). -/
theorem deriv_normal_wave_number_sq_wrt_grazing_angle (th ph u : ℝ) (hth : 0 < th) (hph : 0 < ph) (hu : 0 < u) :
    deriv (fun th ↦ (sin th) ^ 2 - 2 * u * cos th * sin ph - u ^ 2) th = 2 * sin th * (cos th + u * sin ph) := by
  have hder : HasDerivAt (fun th ↦ (sin th) ^ 2 - 2 * u * cos th * sin ph - u ^ 2) _ th :=
    (((hasDerivAt_id' _).sin.fun_pow 2).fun_sub (((hasDerivAt_id' _).cos.const_mul (2 * u)).mul_const (sin ph))).sub_const (u ^ 2)
  rw [hder.deriv]
  ring

/-- The expression for the cosine of the emergence angle of order −m exceeds that of order m by 2u sin(ph). -/
theorem emergence_cosine_difference_of_opposite_orders (ph u cminus cplus : ℝ) (hph : 0 < ph) (hu : 0 < u)
    (ecminus : cminus = u * sin ph + √(1 - u ^ 2 * (cos ph) ^ 2))
    (ecplus : cplus = (-u) * sin ph + √(1 - u ^ 2 * (cos ph) ^ 2)) :
    cminus - cplus = 2 * u * sin ph := by
  subst ecplus ecminus
  ring

/-- With u = λ/p, the squared normal wave number of order 1 minus that of order n factors as (n − 1)·u·(2 cos(th) sin(ph) + (n + 1)u). -/
theorem normal_wave_number_sq_difference_of_orders_one_and_n (th ph n u fsym : ℝ) (hth : 0 < th) (hph : 0 < ph) (hn : 0 < n) (hu : 0 < u)
    (efsym : fsym = (sin th) ^ 2 - 2 * u * cos th * sin ph - u ^ 2) :
    fsym - ((sin th) ^ 2 - 2 * n * u * cos th * sin ph - n ^ 2 * u ^ 2) = (n - 1) * u * (2 * cos th * sin ph + (n + 1) * u) := by
  subst efsym
  ring

end EmergenceAnglesOfGratingOrdersIn
